import Mathlib

/-!
# Sustaining voltage of a sputtering magnetron

In a steady magnetron discharge, singly charged ions strike the target and release electrons. These start at rest, cross the target sheath without collisions and make new ion-electron pairs in the gas. Ion impact is the only cause of electron release, and the coefficients do not depend on voltage or current.

g is the mean number of electrons released per arriving ion, and r is the probability that a released electron is reabsorbed by the target before giving energy to the gas. The others are free electrons. C is the mean energy given to the gas per pair made, divided by the elementary charge (a voltage). a is the fraction of all ions made that reach the target, and b the fraction of a free electron's sheath energy given to the gas. f is the fraction of pairs made with energy from another source. For f = 0 the sustaining voltage is C / ((1 − r) g a b).
-/

open Real

namespace SustainingVoltageOfASputteringMagnetron

/-- The derivative of the logarithm of the sustaining voltage (for f = 0) with respect to the electron yield g is −1/g, with the other coefficients held fixed. -/
theorem deriv_log_sustaining_voltage_wrt_electron_yield (C g r a b : ℝ) (hC : 0 < C) (hg : 0 < g) (hr : 0 < r) (ha : 0 < a) (hb : 0 < b)
    (hne : (1 - r) * g * a * b ≠ 0) :
    deriv (fun g ↦ log (C / ((1 - r) * g * a * b))) g = (-1) / g := by
  have hder : HasDerivAt (fun g ↦ log (C / ((1 - r) * g * a * b))) _ g :=
    ((hasDerivAt_const _ C).fun_div ((((hasDerivAt_id' _).const_mul (1 - r)).mul_const a).mul_const b) hne).log (by positivity)
  rw [hder.deriv]
  grind

/-- The derivative of the logarithm of the sustaining voltage (for f = 0) with respect to the recapture probability r is 1/(1 − r), with the other coefficients held fixed. -/
theorem deriv_log_sustaining_voltage_wrt_recapture_probability (C g r a b : ℝ) (hC : 0 < C) (hg : 0 < g) (hr : 0 < r) (ha : 0 < a) (hb : 0 < b)
    (hne : (1 - r) * g * a * b ≠ 0) (hne1 : 1 - r ≠ 0) :
    deriv (fun r ↦ log (C / ((1 - r) * g * a * b))) r = 1 / (1 - r) := by
  have hder : HasDerivAt (fun r ↦ log (C / ((1 - r) * g * a * b))) _ r :=
    ((hasDerivAt_const _ C).fun_div (((((hasDerivAt_id' _).const_sub 1).mul_const g).mul_const a).mul_const b) hne).log (by positivity)
  rw [hder.deriv]
  field_simp
  ring

/-- When a fraction f of the pairs is made with energy from another source, the sheath voltage (1 − f) C / ((1 − r) g a b) meets the steady condition: one free electron leads on average to one new free electron. -/
theorem steady_condition_at_voltage_reduced_by_other_source (C g r a b f : ℝ) (hC : 0 < C) (hg : 0 < g) (hr : 0 < r) (ha : 0 < a) (hb : 0 < b)
    (hf : 0 < f) (hne : 1 - f ≠ 0) (hne1 : (1 - r) * g * a * b ≠ 0) :
    (1 - r) * g * a * (b * (1 - f) * C / ((1 - r) * g * a * b) / C) / (1 - f) = 1 := by
  grind

end SustainingVoltageOfASputteringMagnetron
